import Mathlib

/-!
# Hartree–Fock, CCSD and triples corrections in a two-site model of the π bonds of CO

A model of the π bonds of CO has four equivalent one-electron channels, with hopping element −bs, site energies +Dk/2 on C and −Dk/2 on O, and on-site minus intersite repulsion ks. The occupied Hartree–Fock orbital is sin(θ/2)|C⟩ + cos(θ/2)|O⟩, with xs = cos θ, ys = sin θ. Exciting one channel raises the diagonal energy by omk (also om); ep is the orbital gap. The couplings are gg = ks·ys²/2 and uu = ks·xs·ys. In coupled cluster singles and doubles (CCSD), ta and tb are the singles and doubles amplitudes, w2 and w3 the coefficients of doubly and triply excited determinants, Ecs the correlation energy, Ra the singles equation's residual, and tbs the tb at which it vanishes. The premises are the model's Hartree–Fock and CCSD expressions, the leading-order amplitudes, and the corrections E_[T] = −48·uu²·tb²/ep (connected triples) and E_ST = −24·gg·uu·ta·tb/ep (singles-triples).
-/

open Real

namespace HartreeFockCcsdAndTriplesCorrections

/-- When the Hartree–Fock condition Dk = 2·bs·xs/ys + 3·ks·xs holds, with ys = √(1 − xs²) nonzero, the energy 2·bs·ys + Dk·xs − 3·ks·xs² for exciting one channel equals 2·bs/ys. -/
theorem single_excitation_energy_at_hartree_fock_condition (xs bs ks ys Dk omk : ℝ) (hxs : 0 < xs) (hbs : 0 < bs) (hks : 0 < ks) (hne : ys ≠ 0)
    (eys : ys = √(1 - xs ^ 2)) (eDk : Dk = 2 * bs * xs / ys + 3 * ks * xs)
    (eomk : omk = 2 * bs / ys) :
    2 * bs * ys + Dk * xs - 3 * ks * xs ^ 2 = omk := by
  subst eomk eDk eys
  grind

/-- For positive om, gg, uu and ta, the residual of the CCSD singles equation factors as 3·(uu + gg·ta)·(tb − tbs), where tbs = −ta·(om + 3·gg + 3·uu·ta − 3·gg·ta²)/(3·(uu + gg·ta)). -/
theorem ccsd_singles_residual_factorization (om gg uu ta tb w2 Ecs w3 Ra tbs : ℝ) (hom : 0 < om) (hgg : 0 < gg) (huu : 0 < uu)
    (hta : 0 < ta) (ew2 : w2 = tb + ta ^ 2) (eEcs : Ecs = 6 * gg * w2)
    (ew3 : w3 = ta ^ 3 + 3 * ta * tb)
    (eRa : Ra = (om + 3 * gg) * ta + 3 * uu * w2 + 3 * gg * w3 - Ecs * ta)
    (etbs : tbs = (-ta) * (om + 3 * gg + 3 * uu * ta - 3 * gg * ta ^ 2) / (3 * (uu + gg * ta))) :
    Ra = 3 * (uu + gg * ta) * (tb - tbs) := by
  subst etbs eRa ew3 eEcs ew2
  field_simp
  ring

/-- Inserting the leading doubles amplitude tb = −gg/(2·ep) into the connected triples correction E_[T] gives −12·uu²·gg²/ep³, which is of fourth order in the couplings. -/
theorem connected_triples_energy_at_leading_amplitude (gg uu ep : ℝ) (hgg : 0 < gg) (huu : 0 < uu) (hep : 0 < ep) :
    (-48) * uu ^ 2 * ((-gg) / (2 * ep)) ^ 2 / ep = (-12) * uu ^ 2 * gg ^ 2 / ep ^ 3 := by
  ring

/-- Inserting the leading amplitudes tb = −gg/(2·ep) and ta = −3·uu·tb/ep into the singles-triples correction E_ST gives 18·uu²·gg³/ep⁴, which is of fifth order in the couplings. -/
theorem singles_triples_energy_at_leading_amplitudes (gg uu ep : ℝ) (hgg : 0 < gg) (huu : 0 < uu) (hep : 0 < ep) :
    (-24) * gg * uu * ((-3) * uu * ((-gg) / (2 * ep)) / ep) * ((-gg) / (2 * ep)) / ep = 18 * uu ^ 2 * gg ^ 3 / ep ^ 4 := by
  ring

end HartreeFockCcsdAndTriplesCorrections
